import Mathlib

/-!
# Squeeze flow of a liquid film under a long flat strip

A long, flat strip of width w presses a thin film of Newtonian liquid of constant viscosity m against a flat surface. Both solids are rigid, smooth and parallel, and the liquid sticks to them. The film is much thinner than w. Inertia, capillary forces and flow out of the short ends are neglected, and the liquid at the long edges is at ambient pressure.

H is the film thickness at a given moment, and v is the closing speed, i.e. minus the time derivative of the thickness. The pressure above ambient at distance x from the centre line is 6mv(w²/4 − x²)/H³. P is the load divided by the strip area, held constant. H0 is the film thickness at time zero, tt the time since then, and ht the thickness at time tt.
-/

open Real

namespace SqueezeFlowOfALiquidFilm

/-- On the centre line, x = 0, the parabolic pressure profile has the value 3mvw²/(2H³). -/
theorem pressure_profile_at_centre_line (v m w H : ℝ) (hv : 0 < v) (hm : 0 < m) (hw : 0 < w) (hH : 0 < H) :
    6 * m * v * (w ^ 2 / 4 - 0 ^ 2) / H ^ 3 = 3 * m * v * w ^ 2 / (2 * H ^ 3) := by
  ring

/-- The film thickness H0/√(1 + 2P·H0²·tt/(mw²)) has the time derivative −P·ht³/(mw²) at every time tt > 0. -/
theorem film_thickness_satisfies_thinning_equation (m w P H0 tt ht : ℝ) (hm : 0 < m) (hw : 0 < w) (hP : 0 < P) (hH0 : 0 < H0) (htt : 0 < tt)
    (eht : ht = H0 / √(1 + 2 * P * H0 ^ 2 * tt / (m * w ^ 2))) :
    deriv (fun tt ↦ H0 / √(1 + 2 * P * H0 ^ 2 * tt / (m * w ^ 2))) tt = (-P) * ht ^ 3 / (m * w ^ 2) := by
  subst eht
  have hder : HasDerivAt (fun tt ↦ H0 / √(1 + 2 * P * H0 ^ 2 * tt / (m * w ^ 2))) _ tt :=
    (hasDerivAt_const _ H0).fun_div (((((hasDerivAt_id' _).const_mul (2 * P * H0 ^ 2)).div_const (m * w ^ 2)).const_add 1).sqrt (by positivity)) (by positivity)
  rw [hder.deriv]
  ring

end SqueezeFlowOfALiquidFilm
